import Mathlib

/-!
# Diamond fins between SrTiO₃ pillars: field, least resistance and error coefficients

Diamond fins (permittivity es, acceptor density N) alternate with charge-free SrTiO₃ pillars (permittivity ei) at a fine pitch p; the fins fill the fraction f. The acceptors are fully ionised, the layer is fully depleted at the blocking voltage V, and the peak vertical field is then the critical field Ec. Holes conduct across the full fin width, without contact resistance.

q is the elementary charge, b the drop of the vertical field per unit depth, em = f·es + (1 − f)·ei the mean permittivity, m the hole mobility, L the drift length and l = Ec·L/V. Cs is the capacitance per total area at V and Rs the specific resistance. From these readings, taken at the drift length of least resistance, follow the fill fraction fs, the acceptor density Ns and the mobility ms; ss = Cs·L/(ei − Cs·L).
-/

open Real

namespace DiamondFinsBetweenSrtioPillarsField

/-- With b = q·f·N/em, the lateral electric displacement at the interface has the same value on the diamond side as on the SrTiO₃ side. -/
theorem lateral_displacement_continuous_at_fin_edge (q N es ei p f em b : ℝ) (hq : 0 < q) (hN : 0 < N) (hes : 0 < es) (hei : 0 < ei)
    (hp : 0 < p) (hf : 0 < f) (hne : em ≠ 0) (eem : em = f * es + (1 - f) * ei)
    (eb : b = q * f * N / em) :
    (q * N - es * b) * f * p / 2 = ei * b * (1 - f) * p / 2 := by
  subst eb eem
  grind

/-- The specific resistance in units of V²/(m·em·Ec³) is l³/(2(l − 1)). Its derivative with respect to the scaled drift length l is l²(2l − 3)/(2(l − 1)²). -/
theorem deriv_scaled_resistance_wrt_scaled_length (l : ℝ) (hl : 0 < l) (hne : 2 * (l - 1) ≠ 0) (hne1 : 2 * (l - 1) ^ 2 ≠ 0) :
    deriv (fun l ↦ l ^ 3 / (2 * (l - 1))) l = l ^ 2 * (2 * l - 3) / (2 * (l - 1) ^ 2) := by
  have hder : HasDerivAt (fun l ↦ l ^ 3 / (2 * (l - 1))) _ l :=
    ((hasDerivAt_id' _).fun_pow 3).fun_div (((hasDerivAt_id' _).sub_const 1).const_mul 2) hne
  rw [hder.deriv]
  field_simp
  ring

/-- At the drift length L = 3V/(2Ec), the specific resistance L³/(2·m·em·(Ec·L − V)) equals L³/(m·em·V). -/
theorem resistance_at_optimal_drift_length (V Ec es ei m f em : ℝ) (hV : 0 < V) (hEc : 0 < Ec) (hes : 0 < es) (hei : 0 < ei)
    (hm : 0 < m) (hf : 0 < f)
    (hne : 2 * m * (f * es + (1 - f) * ei) * (Ec * (3 * V / (2 * Ec)) - V) ≠ 0)
    (hne1 : m * em * V ≠ 0) (eem : em = f * es + (1 - f) * ei) :
    (3 * V / (2 * Ec)) ^ 3 / (2 * m * (f * es + (1 - f) * ei) * (Ec * (3 * V / (2 * Ec)) - V)) = (3 * V / (2 * Ec)) ^ 3 / (m * em * V) := by
  subst eem
  field_simp
  ring

/-- The relative change of the inferred fill fraction per relative change of the capacitance is −ss, at fixed drift length and permittivities. -/
theorem relative_sensitivity_of_fill_fraction_to_capacitance (L es ei Cs fs ss : ℝ) (hL : 0 < L) (hes : 0 < es) (hei : 0 < ei) (hCs : 0 < Cs)
    (hne : ei - es ≠ 0) (hne1 : ei - Cs * L ≠ 0) (hne2 : fs ≠ 0)
    (efs : fs = (ei - Cs * L) / (ei - es)) (ess : ss = Cs * L / (ei - Cs * L)) :
    Cs * deriv (fun Cs ↦ (ei - Cs * L) / (ei - es)) Cs / fs = -ss := by
  subst ess efs
  have hder : HasDerivAt (fun Cs ↦ (ei - Cs * L) / (ei - es)) _ Cs :=
    (((hasDerivAt_id' _).mul_const L).const_sub ei).div_const (ei - es)
  rw [hder.deriv]
  field_simp

/-- The relative change of the inferred fill fraction per relative change of the drift length is −ss, at fixed capacitance and permittivities. -/
theorem relative_sensitivity_of_fill_fraction_to_drift_length (L es ei Cs fs ss : ℝ) (hL : 0 < L) (hes : 0 < es) (hei : 0 < ei) (hCs : 0 < Cs)
    (hne : ei - es ≠ 0) (hne1 : ei - Cs * L ≠ 0) (hne2 : fs ≠ 0)
    (efs : fs = (ei - Cs * L) / (ei - es)) (ess : ss = Cs * L / (ei - Cs * L)) :
    L * deriv (fun L ↦ (ei - Cs * L) / (ei - es)) L / fs = -ss := by
  subst ess efs
  have hder : HasDerivAt (fun L ↦ (ei - Cs * L) / (ei - es)) _ L :=
    (((hasDerivAt_id' _).const_mul Cs).const_sub ei).div_const (ei - es)
  rw [hder.deriv]
  field_simp

/-- The relative change of the inferred acceptor density per relative change of the blocking voltage is 1, at fixed capacitance, drift length and permittivities. -/
theorem relative_sensitivity_of_acceptor_density_to_voltage (L V q es ei Cs fs Ns : ℝ) (hL : 0 < L) (hV : 0 < V) (hq : 0 < q) (hes : 0 < es)
    (hei : 0 < ei) (hCs : 0 < Cs) (hne : ei - es ≠ 0) (hne1 : q * L * fs ≠ 0) (hne2 : Ns ≠ 0)
    (hne3 : q * L * ((ei - Cs * L) / (ei - es)) ≠ 0) (efs : fs = (ei - Cs * L) / (ei - es))
    (eNs : Ns = Cs * V / (q * L * fs)) :
    V * deriv (fun V ↦ Cs * V / (q * L * ((ei - Cs * L) / (ei - es)))) V / Ns = 1 := by
  subst eNs efs
  have hder : HasDerivAt (fun V ↦ Cs * V / (q * L * ((ei - Cs * L) / (ei - es)))) _ V :=
    ((hasDerivAt_id' _).const_mul Cs).div_const (q * L * ((ei - Cs * L) / (ei - es)))
  rw [hder.deriv]
  grind

/-- The relative change of the inferred hole mobility per relative change of the specific resistance is −1, at fixed drift length, capacitance and blocking voltage. -/
theorem relative_sensitivity_of_mobility_to_resistance (L V Cs Rs ms : ℝ) (hL : 0 < L) (hV : 0 < V) (hCs : 0 < Cs) (hRs : 0 < Rs)
    (ems : ms = L ^ 2 / (Rs * Cs * V)) :
    Rs * deriv (fun Rs ↦ L ^ 2 / (Rs * Cs * V)) Rs / ms = -1 := by
  subst ems
  have hder : HasDerivAt (fun Rs ↦ L ^ 2 / (Rs * Cs * V)) _ Rs :=
    (hasDerivAt_const _ (L ^ 2)).fun_div (((hasDerivAt_id' _).mul_const Cs).mul_const V) (by positivity)
  rw [hder.deriv]
  field_simp
  ring

end DiamondFinsBetweenSrtioPillarsField
